import Mathlib

/-!
# Ferroelectric film between shorted electrodes with finite screening length

A ferroelectric film of thickness d with uniform polarisation P normal to its faces lies between two identical, shorted electrodes. Each electrode screens linearly, with screening length L and relative permittivity ee; ell = 2L/ee combines both into one length. The film has relative background permittivity eb and contains no free charge; e0 is the vacuum permittivity. The displacement is continuous at the interfaces.

Ef is the electric field in the film, positive along P. The Landau energy per volume is −aP²/2 + bP⁴/4, with a and b positive. Dm is the electric displacement that minimises the total free energy at fixed P, and w is the resulting free energy per film volume. In w, the coefficient ad takes the place of a. A uniform polar state exists for thicknesses above dc.
-/

open Real

namespace FerroelectricFilmBetweenShortedElectrodesWith

/-- For the residual field Ef = −ell·P/(e0(d + eb·ell)), the potential difference −Ef·d across the film equals 2L/(e0·ee) times the displacement e0·eb·Ef + P. -/
theorem film_voltage_eq_electrode_potential_drops (L ee eb e0 d P ell Ef : ℝ) (hL : 0 < L) (hee : 0 < ee) (heb : 0 < eb) (he0 : 0 < e0)
    (hd : 0 < d) (hP : 0 < P) (eell : ell = 2 * L / ee)
    (eEf : Ef = (-ell) * P / (e0 * (d + eb * ell))) :
    (-Ef) * d = 2 * L * (e0 * eb * Ef + P) / (e0 * ee) := by
  subst eEf eell
  field_simp
  ring

/-- At the displacement Dm = P·d/(d + eb·ell), the Landau energy, the electrostatic energy of the film and the energy of both electrodes, divided by the film thickness, add up to w = −ad·P²/2 + b·P⁴/4. Here ad = a − ell/(e0(d + eb·ell)). -/
theorem free_energy_per_volume_at_relaxed_displacement (a b L ee eb e0 d P ell Dm ad w : ℝ) (ha : 0 < a) (hb : 0 < b) (hL : 0 < L)
    (hee : 0 < ee) (heb : 0 < eb) (he0 : 0 < e0) (hd : 0 < d) (hP : 0 < P)
    (eell : ell = 2 * L / ee) (eDm : Dm = P * d / (d + eb * ell))
    (ead : ad = a - ell / (e0 * (d + eb * ell))) (ew : w = (-ad) * P ^ 2 / 2 + b * P ^ 4 / 4) :
    (d * ((-a) * P ^ 2 / 2 + b * P ^ 4 / 4) + d * (Dm - P) ^ 2 / (2 * e0 * eb) + Dm ^ 2 * L / (e0 * ee)) / d = w := by
  subst ew ead eDm eell
  field_simp
  ring

/-- The ratio ad/b, which above the critical thickness is the square of the equilibrium polarisation, equals (a/b)(d − dc)/(d + eb·ell). -/
theorem squared_polarisation_in_terms_of_critical_thickness (a b L ee eb e0 d ell ad dc : ℝ) (ha : 0 < a) (hb : 0 < b) (hL : 0 < L) (hee : 0 < ee)
    (heb : 0 < eb) (he0 : 0 < e0) (hd : 0 < d) (eell : ell = 2 * L / ee)
    (ead : ad = a - ell / (e0 * (d + eb * ell))) (edc : dc = ell * (1 / (e0 * a) - eb)) :
    ad / b = a / b * (d - dc) / (d + eb * ell) := by
  subst edc ead eell
  field_simp
  ring

/-- The derivative of ad/b with respect to the film thickness, taken at the critical thickness dc, is e0·a²/(b·ell). -/
theorem slope_of_squared_polarisation_at_critical_thickness (a b L ee eb e0 ell dc : ℝ) (ha : 0 < a) (hb : 0 < b) (hL : 0 < L) (hee : 0 < ee)
    (heb : 0 < eb) (he0 : 0 < e0) (hne : e0 * (dc + eb * (2 * L / ee)) ≠ 0)
    (eell : ell = 2 * L / ee) (edc : dc = ell * (1 / (e0 * a) - eb)) :
    deriv (fun d ↦ (a - 2 * L / ee / (e0 * (d + eb * (2 * L / ee)))) / b) dc = e0 * a ^ 2 / (b * ell) := by
  subst edc eell
  have hder : HasDerivAt (fun d ↦ (a - 2 * L / ee / (e0 * (d + eb * (2 * L / ee)))) / b) _ (2 * L / ee * (1 / (e0 * a) - eb)) :=
    (((hasDerivAt_const _ (2 * L / ee)).fun_div (((hasDerivAt_id' _).add_const (eb * (2 * L / ee))).const_mul e0) (by positivity)).const_sub a).div_const b
  rw [hder.deriv]
  field_simp
  ring

/-- The coefficient ell/(e0(d + eb·ell)) of the opposing field equals 1/(d(Ce + Cb)), where Ce = e0/ell is the capacitance per area of the two electrodes in series and Cb = e0·eb/d that of the film's background. -/
theorem opposing_field_coefficient_as_parallel_capacitances (L ee eb e0 d ell : ℝ) (hL : 0 < L) (hee : 0 < ee) (heb : 0 < eb) (he0 : 0 < e0)
    (hd : 0 < d) (eell : ell = 2 * L / ee) :
    ell / (e0 * (d + eb * ell)) = 1 / (d * (e0 / ell + e0 * eb / d)) := by
  subst eell
  field_simp

end FerroelectricFilmBetweenShortedElectrodesWith
